import Mathlib

/-!
# Chlorine coverage and atom removal in pulsed ion-assisted etching

In ion-assisted etching, independent, equivalent bare sites are chlorinated at rate a. Chlorinated sites are cleared only during ion pulses, at rate b, each losing one substrate atom. Pulses of length tn alternate with pauses of length tf.

Coverage is the chlorinated fraction of sites. Starting from v, it becomes thon after time t of a pulse, thoff after time t of a pause, and nxt after one full cycle. Write k=a+b, ss=a/k (steady coverage under ions), P=exp(−k·tn), Q=exp(−a·tf) and HH=(1−P)(1−Q)/(1−PQ).

In the periodic state, thmax and thmin are the coverages at the pulse's start and end, and Ms is the number of atoms removed per site per cycle. With x=k·tn and y=a·tf, Hi is 1/HH.

If the chlorination rate during pulses is w instead of a, then sg, Pg, wave and thg replace ss, P, thon and thmax.
-/

open Real

namespace ChlorineCoverageAndAtomRemovalIn

/-- The coverage θ(t) = ss + (v − ss)·exp(−k·t) satisfies the site balance during an ion pulse, dθ/dt = a(1 − θ) − bθ. -/
theorem pulse_coverage_solves_site_balance (a b t v k ss thon : ℝ) (ha : 0 < a) (hb : 0 < b) (ht : 0 < t) (hv : 0 < v)
    (ek : k = a + b) (ess : ss = a / k) (ethon : thon = ss + (v - ss) * exp ((-k) * t)) :
    deriv (fun t ↦ a / (a + b) + (v - a / (a + b)) * exp ((-(a + b)) * t)) t = a * (1 - thon) - b * thon := by
  subst ethon ess ek
  have hder : HasDerivAt (fun t ↦ a / (a + b) + (v - a / (a + b)) * exp ((-(a + b)) * t)) _ t :=
    (((hasDerivAt_id' _).const_mul (-(a + b))).exp.const_mul (v - a / (a + b))).const_add (a / (a + b))
  rw [hder.deriv]
  field_simp
  ring

/-- The coverage θ(t) = 1 − (1 − v)·exp(−a·t) satisfies the site balance during a pause, dθ/dt = a(1 − θ). -/
theorem pause_coverage_solves_site_balance (a t v thoff : ℝ) (ha : 0 < a) (ht : 0 < t) (hv : 0 < v)
    (ethoff : thoff = 1 - (1 - v) * exp ((-a) * t)) :
    deriv (fun t ↦ 1 - (1 - v) * exp ((-a) * t)) t = a * (1 - thoff) := by
  subst ethoff
  have hder : HasDerivAt (fun t ↦ 1 - (1 - v) * exp ((-a) * t)) _ t :=
    (((hasDerivAt_id' _).const_mul (-a)).exp.const_mul (1 - v)).const_sub 1
  rw [hder.deriv]
  ring

/-- A pulse followed by a pause takes the coverage from v to 1 − Q·[1 − ss − (v − ss)·P]. -/
theorem coverage_after_one_cycle (a b tn tf v k P Q ss nxt : ℝ) (ha : 0 < a) (hb : 0 < b) (htn : 0 < tn) (htf : 0 < tf)
    (hv : 0 < v) (ek : k = a + b) (eP : P = exp ((-k) * tn)) (eQ : Q = exp ((-a) * tf))
    (ess : ss = a / k) (enxt : nxt = 1 - Q * (1 - ss - (v - ss) * P)) :
    1 - (1 - (a / (a + b) + (v - a / (a + b)) * exp ((-(a + b)) * tn))) * exp ((-a) * tf) = nxt := by
  subst enxt ess eQ eP ek
  ring

/-- A cycle of pulse and pause that starts at the coverage thmax = ss + (1 − ss)(1 − Q)/(1 − PQ) ends at the same coverage. -/
theorem periodic_coverage_is_fixed_by_cycle (a b tn tf k P Q ss thmax : ℝ) (ha : 0 < a) (hb : 0 < b) (htn : 0 < tn) (htf : 0 < tf)
    (hne : 1 - P * Q ≠ 0) (ek : k = a + b) (eP : P = exp ((-k) * tn))
    (eQ : Q = exp ((-a) * tf)) (ess : ss = a / k)
    (ethmax : thmax = ss + (1 - ss) * (1 - Q) / (1 - P * Q)) :
    1 - exp ((-a) * tf) * (1 - a / (a + b) - (thmax - a / (a + b)) * exp ((-(a + b)) * tn)) = thmax := by
  subst ethmax ess eQ eP ek
  grind

/-- A pulse that starts at the coverage thmax ends at thmin = ss + (1 − ss)·P·(1 − Q)/(1 − PQ). -/
theorem periodic_coverage_at_pulse_end (a b tn tf k P Q ss thmax thmin : ℝ) (ha : 0 < a) (hb : 0 < b) (htn : 0 < tn)
    (htf : 0 < tf) (hne : 1 - P * Q ≠ 0) (ek : k = a + b) (eP : P = exp ((-k) * tn))
    (eQ : Q = exp ((-a) * tf)) (ess : ss = a / k)
    (ethmax : thmax = ss + (1 - ss) * (1 - Q) / (1 - P * Q))
    (ethmin : thmin = ss + (1 - ss) * P * (1 - Q) / (1 - P * Q)) :
    a / (a + b) + (thmax - a / (a + b)) * exp ((-(a + b)) * tn) = thmin := by
  subst ethmin ethmax ess eQ eP ek
  ring

/-- In the periodic state, the coverages at the start and end of the pulse differ by thmax − thmin = (1 − ss)·HH. -/
theorem periodic_coverage_swing (a b tn tf k P Q HH ss thmax thmin : ℝ) (ha : 0 < a) (hb : 0 < b) (htn : 0 < tn)
    (htf : 0 < tf) (hne : 1 - P * Q ≠ 0) (ek : k = a + b) (eP : P = exp ((-k) * tn))
    (eQ : Q = exp ((-a) * tf)) (eHH : HH = (1 - P) * (1 - Q) / (1 - P * Q))
    (ess : ss = a / k) (ethmax : thmax = ss + (1 - ss) * (1 - Q) / (1 - P * Q))
    (ethmin : thmin = ss + (1 - ss) * P * (1 - Q) / (1 - P * Q)) :
    thmax - thmin = (1 - ss) * HH := by
  subst ethmin ethmax ess eHH eQ eP ek
  ring

/-- The removal per site per cycle, given as b·[ss·tn + (1 − ss)(1 − P)(1 − Q)/(k(1 − PQ))], equals the steady-bombardment amount b·ss·tn plus the excess (1 − ss)²·HH. -/
theorem removal_per_cycle_eq_steady_part_plus_excess (a b tn tf k P Q HH ss Ms : ℝ) (ha : 0 < a) (hb : 0 < b) (htn : 0 < tn) (htf : 0 < tf)
    (hne : 1 - P * Q ≠ 0) (hne1 : k * (1 - P * Q) ≠ 0) (ek : k = a + b)
    (eP : P = exp ((-k) * tn)) (eQ : Q = exp ((-a) * tf))
    (eHH : HH = (1 - P) * (1 - Q) / (1 - P * Q)) (ess : ss = a / k)
    (eMs : Ms = b * (ss * tn + (1 - ss) * (1 - P) * (1 - Q) / (k * (1 - P * Q)))) :
    Ms = b * ss * tn + (1 - ss) ^ 2 * HH := by
  subst eMs ess eHH eQ eP ek
  field_simp
  ring

/-- The reciprocal swing factor Hi = (1 − exp(−x − y))/((1 − exp(−x))(1 − exp(−y))) equals 1 plus a pulse term 1/(exp(x) − 1) plus a pause term 1/(exp(y) − 1). -/
theorem reciprocal_swing_factor_splits_by_phase (x y Hi : ℝ) (hx : 0 < x) (hy : 0 < y) (hne : (1 - exp (-x)) * (1 - exp (-y)) ≠ 0)
    (hne1 : exp x - 1 ≠ 0) (hne2 : exp y - 1 ≠ 0)
    (eHi : Hi = (1 - exp ((-x) - y)) / ((1 - exp (-x)) * (1 - exp (-y)))) :
    Hi = 1 + 1 / (exp x - 1) + 1 / (exp y - 1) := by
  subst eHi
  simp only [Real.exp_add, Real.exp_sub, Real.exp_neg]
  field_simp
  ring

/-- With chlorination rate w > 0 during the pulse and sg = w/(w + b), the coverage θ(t) = sg + (v − sg)·exp(−(w + b)·t) satisfies dθ/dt = w(1 − θ) − bθ. -/
theorem pulse_coverage_solves_balance_with_altered_chlorination (b t v w sg wave : ℝ) (hb : 0 < b) (ht : 0 < t) (hv : 0 < v) (hw : 0 < w)
    (esg : sg = w / (w + b)) (ewave : wave = sg + (v - sg) * exp ((-(w + b)) * t)) :
    deriv (fun t ↦ w / (w + b) + (v - w / (w + b)) * exp ((-(w + b)) * t)) t = w * (1 - wave) - b * wave := by
  subst ewave esg
  have hder : HasDerivAt (fun t ↦ w / (w + b) + (v - w / (w + b)) * exp ((-(w + b)) * t)) _ t :=
    (((hasDerivAt_id' _).const_mul (-(w + b))).exp.const_mul (v - w / (w + b))).const_add (w / (w + b))
  rw [hder.deriv]
  field_simp
  ring

/-- With chlorination rate w > 0 during the pulse and a during the pause, a cycle that starts at the coverage thg = sg + (1 − sg)(1 − Q)/(1 − Pg·Q) ends at the same coverage. -/
theorem periodic_coverage_is_fixed_with_altered_chlorination (a b tn tf w Q Pg sg thg : ℝ) (ha : 0 < a) (hb : 0 < b) (htn : 0 < tn) (htf : 0 < tf)
    (hw : 0 < w) (hne : 1 - Pg * Q ≠ 0) (eQ : Q = exp ((-a) * tf))
    (ePg : Pg = exp ((-(w + b)) * tn)) (esg : sg = w / (w + b))
    (ethg : thg = sg + (1 - sg) * (1 - Q) / (1 - Pg * Q)) :
    1 - Q * (1 - (w / (w + b) + (thg - w / (w + b)) * exp ((-(w + b)) * tn))) = thg := by
  subst ethg esg ePg eQ
  grind

end ChlorineCoverageAndAtomRemovalIn
